import Mathlib

/-!
# Feynman-parameter algebra for the one-loop lepton–photon vertex

A lepton of mass m, with on-shell momenta p and p′=p+q, couples to a virtual photon with s=q², in the metric (+,−,−,−). The one-loop vertex has the denominators k²−m², (k+q)²−m² and (k−p)²−lam², where k is the loop momentum and lam is a photon mass. Their Feynman parameters are x, y and 1−x−y, and w=x+y.

The first theorem takes m=1, p=(5/4,0,0,−3/4) and q=(0,0,0,3/2), so s=−9/4, with k=(k0,0,0,k3).

After the shift to ℓ=k+yq−(1−w)p and use of the Dirac equation and the Gordon identity, the coefficient of γ^μ in the loop numerator is B−ℓ²/2, up to an overall factor, with B=(1−x)(1−y)s+m²(w²+2w−2). In the second theorem a=s/(4m²), and t is defined by x=w(1+t)/2 and y=w(1−t)/2. Both theorems take their variables to be positive.
-/

open Real

namespace FeynmanParameterAlgebraForTheOne

/-- For m=1, s=−9/4 and the chosen momenta, the sum of the three denominators weighted by their Feynman parameters equals ℓ²−Δ, with ℓ=k+yq−(1−x−y)p and Δ=(x+y)²+(9/4)xy+(1−x−y)lam². -/
theorem weighted_denominators_complete_square_at_fixed_kinematics (x y k0 k3 lam : ℝ) (hx : 0 < x) (hy : 0 < y) (hk0 : 0 < k0) (hk3 : 0 < k3)
    (hlam : 0 < lam) :
    x * (k0 ^ 2 - k3 ^ 2 - 1) + y * (k0 ^ 2 - (k3 + 3 / 2) ^ 2 - 1) + (1 - x - y) * ((k0 - 5 / 4) ^ 2 - (k3 + 3 / 4) ^ 2 - lam ^ 2) = (k0 - (1 - x - y) * 5 / 4) ^ 2 - (k3 + y * 3 / 2 + (1 - x - y) * 3 / 4) ^ 2 - ((x + y) ^ 2 + x * y * 9 / 4 + (1 - x - y) * lam ^ 2) := by
  ring

/-- With x=w(1+t)/2 and y=w(1−t)/2, the numerator term B/m² equals (4a−2)(1−w)+w²(2−P), where P=1−a(1−t²). -/
theorem numerator_term_in_symmetric_parameters (w t a : ℝ) (hw : 0 < w) (ht : 0 < t) (ha : 0 < a) :
    (1 - w * (1 + t) / 2) * (1 - w * (1 - t) / 2) * 4 * a + w ^ 2 + 2 * w - 2 = (4 * a - 2) * (1 - w) + w ^ 2 * (2 - (1 - a * (1 - t ^ 2))) := by
  ring

end FeynmanParameterAlgebraForTheOne
